import Mathlib

/-!
# Decomposition potentials of a semiconductor electrode

A binary semiconductor MX touches an electrolyte at constant temperature and pressure. X is the non-metal in its reference state, in the amount per formula unit; the ions are M^(z+) and X^(z−). gMX, gM, gX, gMz, gXz, gH, gH2, gOx and gRed are the standard molar chemical potentials of MX, M, X, M^(z+), X^(z−), H⁺, H₂ and a one-electron couple Ox/Red. q is the elementary charge, NAv Avogadro's constant, Fc = NAv·q, and RT the gas constant times temperature. EFp and EFn are the quasi-Fermi levels of holes and electrons, ES the level of the standard hydrogen electrode, all per electron. Against this electrode, sM, sX and sR are the standard potentials of M^(z+)/M, X/X^(z−) and Ox/Red. sG is the standard Gibbs energy of formation of MX from M and X, sUp = sM − sG/(z·Fc) and sUn = sX + sG/(z·Fc) the standard anodic and cathodic decomposition potentials, and aXz the activity of X^(z−).
-/

open Real

namespace DecompositionPotentialsOfASemiconductorElectrode

/-- The standard Gibbs energy of MX + z h⁺ → M^(z+) + X is −z·Fc times the difference between the hole potential −(EFp − ES)/q and the anodic decomposition potential sUp. -/
theorem hole_decomposition_gibbs_energy (z q NAv gMX gM gX gMz gH gH2 EFp ES Fc sG sM sUp : ℝ) (hz : 0 < z) (hq : 0 < q)
    (hNAv : 0 < NAv) (eES : ES = (gH2 / 2 - gH) / NAv) (eFc : Fc = NAv * q)
    (esG : sG = gMX - gM - gX) (esM : sM = (gMz + z * gH2 / 2 - gM - z * gH) / (z * Fc))
    (esUp : sUp = sM - sG / (z * Fc)) :
    gMz + gX - gMX + z * NAv * EFp = (-z) * Fc * ((-(EFp - ES)) / q - sUp) := by
  subst esUp esM esG eFc eES
  field_simp
  ring

/-- The standard Gibbs energy of MX + z e⁻ → M + X^(z−) is −z·Fc times the difference between the cathodic decomposition potential sUn and the electron potential −(EFn − ES)/q. -/
theorem electron_decomposition_gibbs_energy (z q NAv gMX gM gX gXz gH gH2 EFn ES Fc sG sX sUn : ℝ) (hz : 0 < z) (hq : 0 < q)
    (hNAv : 0 < NAv) (eES : ES = (gH2 / 2 - gH) / NAv) (eFc : Fc = NAv * q)
    (esG : sG = gMX - gM - gX) (esX : sX = (gX + z * gH2 / 2 - gXz - z * gH) / (z * Fc))
    (esUn : sUn = sX + sG / (z * Fc)) :
    gM + gXz - gMX - z * NAv * EFn = (-z) * Fc * (sUn + (EFn - ES) / q) := by
  subst esUn esX esG eFc eES
  field_simp
  ring

/-- When X^(z−) has activity aXz, the Gibbs energy of MX + z e⁻ → M + X^(z−) keeps its standard form, with the decomposition potential sUn replaced by sUn − (RT/(z·Fc)) ln aXz. -/
theorem electron_decomposition_gibbs_energy_at_activity (z q NAv RT aXz gMX gM gX gXz gH gH2 EFn ES Fc sG sX sUn : ℝ) (hz : 0 < z) (hq : 0 < q)
    (hNAv : 0 < NAv) (hRT : 0 < RT) (haXz : 0 < aXz) (eES : ES = (gH2 / 2 - gH) / NAv)
    (eFc : Fc = NAv * q) (esG : sG = gMX - gM - gX)
    (esX : sX = (gX + z * gH2 / 2 - gXz - z * gH) / (z * Fc))
    (esUn : sUn = sX + sG / (z * Fc)) :
    gM + gXz + RT * log aXz - gMX - z * NAv * EFn = (-z) * Fc * (sUn - RT / (z * Fc) * log aXz + (EFn - ES) / q) := by
  subst esUn esX esG eFc eES
  field_simp
  ring

/-- The standard Gibbs energy of the dissolution MX → M^(z+) + X^(z−) is z·Fc times the difference between the anodic decomposition potential sUp and the standard potential sX of the couple X/X^(z−). -/
theorem carrier_free_dissolution_gibbs_energy (z q NAv gMX gM gX gMz gXz gH gH2 Fc sG sM sUp sX : ℝ) (hz : 0 < z) (hq : 0 < q)
    (hNAv : 0 < NAv) (eFc : Fc = NAv * q) (esG : sG = gMX - gM - gX)
    (esM : sM = (gMz + z * gH2 / 2 - gM - z * gH) / (z * Fc))
    (esUp : sUp = sM - sG / (z * Fc))
    (esX : sX = (gX + z * gH2 / 2 - gXz - z * gH) / (z * Fc)) :
    gMz + gXz - gMX = z * Fc * (sUp - sX) := by
  subst esX esUp esM esG eFc
  field_simp
  ring

/-- The standard Gibbs energy of z Ox + MX → z Red + M^(z+) + X is z·Fc times the difference between the anodic decomposition potential sUp and the standard potential sR of the couple Ox/Red. -/
theorem lattice_oxidation_by_redox_couple_gibbs_energy (z q NAv gMX gM gX gMz gH gH2 gOx gRed Fc sR sG sM sUp : ℝ) (hz : 0 < z) (hq : 0 < q)
    (hNAv : 0 < NAv) (eFc : Fc = NAv * q) (esR : sR = (gOx + gH2 / 2 - gRed - gH) / Fc)
    (esG : sG = gMX - gM - gX) (esM : sM = (gMz + z * gH2 / 2 - gM - z * gH) / (z * Fc))
    (esUp : sUp = sM - sG / (z * Fc)) :
    z * gRed + gMz + gX - z * gOx - gMX = z * Fc * (sUp - sR) := by
  subst esUp esM esG esR eFc
  field_simp
  ring

end DecompositionPotentialsOfASemiconductorElectrode
